import Mathlib

/-!
# Power-law drift of nitride charge-trap weights and the time to reach a residual limit

An analogue weight is stored as the subthreshold current of a nitride charge-trap cell, I = I₀·exp[(VG − V)/(nn·th)]. VG is the gate voltage, V the threshold voltage, nn the slope factor and th = k_BT/q the thermal voltage. Only V changes with time: V = VT − s0·ln x, where x = t/t₀ is the ratio of the times since programming, VT the threshold at the first reading t₀, and s0 the threshold loss per unit of ln x. In Lean, log is ln.

The drift exponent k = s0/(nn·th) is Gaussian across cells, with variance z. After division by the mean gain, the current ratios I(t)/I(t₀) have a residual standard deviation r with r² = exp(z·(ln x)²) − 1. With b0 = ln(1 + r_c²), the residual reaches a limit r_c at the time t_c given by t_c/t₀ = exp(√(b0/z)).
-/

open Real

namespace PowerLawDriftOfNitrideCharge

/-- When the threshold falls from VT to VT − s0·ln x, the argument of the exponential in the subthreshold current rises by s0/(nn·th)·ln x, the drift exponent times the logarithm of the time ratio. -/
theorem subthreshold_exponent_change_eq_drift_exponent_mul_log_time_ratio (x s0 th nn VG VT : ℝ) (hx : 0 < x) (hs0 : 0 < s0) (hth : 0 < th) (hnn : 0 < nn)
    (hVG : 0 < VG) (hVT : 0 < VT) :
    (VG - (VT - s0 * log x)) / (nn * th) - (VG - VT) / (nn * th) = s0 / (nn * th) * log x := by
  ring

/-- For positive z and b0, the derivative of the time ratio t_c/t₀ = exp(√(b0/z)) with respect to the variance z of the drift exponent is −exp(√(b0/z))·√(b0/z)/(2z). -/
theorem deriv_residual_limit_time_wrt_exponent_variance (z b0 : ℝ) (hz : 0 < z) (hb0 : 0 < b0) :
    deriv (fun z ↦ exp (√(b0 / z))) z = (-exp (√(b0 / z))) * √(b0 / z) / (2 * z) := by
  have hder : HasDerivAt (fun z ↦ exp (√(b0 / z))) _ z :=
    (((hasDerivAt_const _ b0).fun_div (hasDerivAt_id' _) (by positivity)).sqrt (by positivity)).exp
  rw [hder.deriv]
  grind

end PowerLawDriftOfNitrideCharge
